import Mathlib

/-!
# Fourier kernels of the error-function split of the Coulomb interaction

In Hartree atomic units and three dimensions, the Coulomb interaction 1/r is split into a long-range part erf(μr)/r and a short-range part erfc(μr)/r. The range parameter μ > 0, written mu, is an inverse length, and q > 0 is the wave number. Both parts are integrals of the Gaussians (2/√π)·exp(−t²r²) over the inverse width t, from 0 to μ and from μ to ∞ respectively. Each such Gaussian has the Fourier transform (2π/t³)·exp(−q²/(4t²)). Integration over t gives the long-range kernel (4π/q²)·exp(−q²/(4μ²)) and the short-range kernel (4π/q²)·(1 − exp(−q²/(4μ²))). These transforms are taken as given here. A range-separated Fock operator uses a fraction aa of short-range exchange and a fraction bb of long-range exchange, so its kernel is the sum of the two kernels weighted by these fractions.
-/

open Real

namespace FourierKernelsOfTheErrorFunction

/-- For t > 0 and q > 0, the derivative of (4π/q²)·exp(−q²/(4t²)) with respect to the inverse width t is (2π/t³)·exp(−q²/(4t²)), the expression for the Fourier transform of one Gaussian. -/
theorem gaussian_transform_antiderivative (t q : ℝ) (ht : 0 < t) (hq : 0 < q) :
    deriv (fun t ↦ 4 * π / q ^ 2 * exp ((-q ^ 2) / (4 * t ^ 2))) t = 2 * π / t ^ 3 * exp ((-q ^ 2) / (4 * t ^ 2)) := by
  have hder : HasDerivAt (fun t ↦ 4 * π / q ^ 2 * exp ((-q ^ 2) / (4 * t ^ 2))) _ t :=
    ((hasDerivAt_const _ (-q ^ 2)).fun_div (((hasDerivAt_id' _).fun_pow 2).const_mul 4) (by positivity)).exp.const_mul (4 * π / q ^ 2)
  rw [hder.deriv]
  field_simp
  ring

/-- For positive q, mu, aa and bb, the sum of aa times the short-range kernel and bb times the long-range kernel equals bb times the bare Coulomb kernel 4π/q² plus (aa − bb) times the short-range kernel. -/
theorem fock_kernel_eq_coulomb_plus_short_range (q mu aa bb : ℝ) (hq : 0 < q) (hmu : 0 < mu) (haa : 0 < aa) (hbb : 0 < bb) :
    aa * 4 * π / q ^ 2 * (1 - exp ((-q ^ 2) / (4 * mu ^ 2))) + bb * 4 * π / q ^ 2 * exp ((-q ^ 2) / (4 * mu ^ 2)) = 4 * π * bb / q ^ 2 + (aa - bb) * 4 * π / q ^ 2 * (1 - exp ((-q ^ 2) / (4 * mu ^ 2))) := by
  ring

end FourierKernelsOfTheErrorFunction
